import Mathlib

/-!
# First-order potential and radial density response in a screened model of Li⁺

In atomic units, a screened model of Li⁺ has two electrons of opposite spin in the orbital ψ₀ = √(z³/π)·exp(−zr). Here r > 0 is the distance from the nucleus and z > 0 the orbital exponent. The Hartree plus exchange potential is u = 1/r − (z + 1/r)·exp(−2zr), and the external potential is chosen as v = −z/r − u to make ψ₀ self-consistent. The perturbation z → z + λ changes v at first order by λ·v1.

A first-order orbital f(r)ψ₀ in both spins, with f real, gives the first-order electron density ρ = 4fψ₀². Its radial density is 4πr²ρ = 4f·wr, where wr = 4πr²ψ₀² is the radial probability density of one unperturbed electron. The factor f = f1 gives the exact first-order orbital, and f = fh a trial orbital of the wrong shape.
-/

open Real

namespace FirstOrderPotentialAndRadialDensity

/-- At fixed r, the derivative of the external potential v with respect to the orbital exponent z is v1 = −1/r − (1 + 2zr)·exp(−2zr). -/
theorem first_order_potential_is_exponent_derivative (r z v1 : ℝ) (hr : 0 < r) (hz : 0 < z)
    (ev1 : v1 = (-1) / r - (1 + 2 * z * r) * exp ((-2) * z * r)) :
    deriv (fun z ↦ (-z) / r - (1 / r - (z + 1 / r) * exp ((-2) * z * r))) z = v1 := by
  subst ev1
  have hder : HasDerivAt (fun z ↦ (-z) / r - (1 / r - (z + 1 / r) * exp ((-2) * z * r))) _ z :=
    ((hasDerivAt_id' _).fun_neg.div_const r).fun_sub ((((hasDerivAt_id' _).add_const (1 / r)).fun_mul (((hasDerivAt_id' _).const_mul (-2)).mul_const r).exp).const_sub (1 / r))
  rw [hder.deriv]
  field_simp
  ring

/-- The derivative of 8z²r³·exp(−2zr) with respect to r is 4·f1·wr, the first-order radial density of the exact first-order orbital, for which f1 = 3/(2z) − r. -/
theorem antiderivative_of_exact_first_order_radial_density (r z f1 wr : ℝ) (hr : 0 < r) (hz : 0 < z) (ef1 : f1 = 3 / (2 * z) - r)
    (ewr : wr = 4 * z ^ 3 * r ^ 2 * exp ((-2) * z * r)) :
    deriv (fun r ↦ 8 * z ^ 2 * r ^ 3 * exp ((-2) * z * r)) r = 4 * f1 * wr := by
  subst ewr ef1
  have hder : HasDerivAt (fun r ↦ 8 * z ^ 2 * r ^ 3 * exp ((-2) * z * r)) _ r :=
    (((hasDerivAt_id' _).fun_pow 3).const_mul (8 * z ^ 2)).fun_mul ((hasDerivAt_id' _).const_mul ((-2) * z)).exp
  rw [hder.deriv]
  field_simp
  ring

/-- The derivative of 8((zr)⁴ + 2(zr)³)·exp(−2zr) with respect to r is 4·fh·wr, the first-order radial density of the trial orbital, for which fh = 3 − z²r². -/
theorem antiderivative_of_trial_first_order_radial_density (r z fh wr : ℝ) (hr : 0 < r) (hz : 0 < z) (efh : fh = 3 - z ^ 2 * r ^ 2)
    (ewr : wr = 4 * z ^ 3 * r ^ 2 * exp ((-2) * z * r)) :
    deriv (fun r ↦ 8 * ((z * r) ^ 4 + 2 * (z * r) ^ 3) * exp ((-2) * z * r)) r = 4 * fh * wr := by
  subst ewr efh
  have hder : HasDerivAt (fun r ↦ 8 * ((z * r) ^ 4 + 2 * (z * r) ^ 3) * exp ((-2) * z * r)) _ r :=
    (((((hasDerivAt_id' _).const_mul z).fun_pow 4).fun_add ((((hasDerivAt_id' _).const_mul z).fun_pow 3).const_mul 2)).const_mul 8).fun_mul ((hasDerivAt_id' _).const_mul ((-2) * z)).exp
  rw [hder.deriv]
  ring

end FirstOrderPotentialAndRadialDensity
